import Mathlib

/-!
# Heat flux across a silicon–oxide interface with thermal resistance

Steady heat flows from a silicon film (z < 0, conductivity K1) into an oxide (z > 0, conductivity K2); x runs along their flat interface. Fourier's law holds, the normal flux is continuous, and the temperature drops across the interface by its resistance r times that flux.

In the periodic case, the silicon side of the interface has temperature B + A·cos(p·x) above the oxide's isothermal far face; p is the wavenumber, d the oxide thickness and H the film thickness. The normal interface flux is taken as q0s + qas·cos(p·x), with q0s and qas given by interface and oxide resistances in series.

In the linear case, the silicon side has temperature B − A·x, so A is minus the lateral gradient, and H is the uniform normal flux. The tangent of the flux angle to the normal is (∂T/∂x)/(∂T/∂z).
-/

open Real

namespace HeatFluxAcrossASiliconOxide

/-- For the silicon temperature field T₁ = B − q0s·z/K1 + cos(p·x)·[A·cosh(p·z) − qas·sinh(p·z)/(K1·p)], the heat flux −K1·∂T₁/∂z entering the top of the film, z = −H, equals q0s + [K1·p·A·sinh(p·H) + qas·cosh(p·H)]·cos(p·x). -/
theorem heat_flux_at_film_top_for_periodic_profile (x p d K1 K2 r A B H q0s qas : ℝ) (hx : 0 < x) (hp : 0 < p) (hd : 0 < d) (hK1 : 0 < K1)
    (hK2 : 0 < K2) (hr : 0 < r) (hA : 0 < A) (hB : 0 < B) (hH : 0 < H)
    (eq0s : q0s = B / (r + d / K2)) (eqas : qas = A / (r + tanh (p * d) / (K2 * p))) :
    (-K1) * deriv (fun z ↦ B - B / (r + d / K2) * z / K1 + cos (p * x) * (A * cosh (p * z) - A / (r + tanh (p * d) / (K2 * p)) * sinh (p * z) / (K1 * p))) (-H) = q0s + (K1 * p * A * sinh (p * H) + qas * cosh (p * H)) * cos (p * x) := by
  subst eqas eq0s
  have hder : HasDerivAt (fun z ↦ B - B / (r + d / K2) * z / K1 + cos (p * x) * (A * cosh (p * z) - A / (r + tanh (p * d) / (K2 * p)) * sinh (p * z) / (K1 * p))) _ (-H) :=
    ((((hasDerivAt_id' _).const_mul (B / (r + d / K2))).div_const K1).const_sub B).fun_add (((((hasDerivAt_id' _).const_mul p).cosh.const_mul A).fun_sub ((((hasDerivAt_id' _).const_mul p).sinh.const_mul (A / (r + tanh (p * d) / (K2 * p)))).div_const (K1 * p))).const_mul (cos (p * x)))
  rw [hder.deriv]
  simp only [Real.sinh_eq, Real.cosh_eq, Real.tanh_eq_sinh_div_cosh]
  field_simp
  ring

/-- For the linear temperature fields B − A·x − H·z/K1 in silicon and B − r·H − A·x − H·z/K2 in the oxide, which have uniform normal flux H and a uniform temperature jump r·H, the tangent of the flux angle in silicon divided by that in the oxide equals K1/K2. -/
theorem tangent_ratio_eq_conductivity_ratio_for_uniform_normal_flux (x z K1 K2 r A B H : ℝ) (hx : 0 < x) (hz : 0 < z) (hK1 : 0 < K1) (hK2 : 0 < K2)
    (hr : 0 < r) (hA : 0 < A) (hB : 0 < B) (hH : 0 < H)
    (hne : deriv (fun x ↦ B - r * H - A * x - H * z / K2) x / deriv (fun z ↦ B - r * H - A * x - H * z / K2) z ≠ 0)
    (hne1 : deriv (fun z ↦ B - A * x - H * z / K1) z ≠ 0)
    (hne2 : deriv (fun z ↦ B - r * H - A * x - H * z / K2) z ≠ 0) :
    deriv (fun x ↦ B - A * x - H * z / K1) x / deriv (fun z ↦ B - A * x - H * z / K1) z / (deriv (fun x ↦ B - r * H - A * x - H * z / K2) x / deriv (fun z ↦ B - r * H - A * x - H * z / K2) z) = K1 / K2 := by
  have hder1 : HasDerivAt (fun x ↦ B - A * x - H * z / K1) _ x :=
    (((hasDerivAt_id' _).const_mul A).const_sub B).sub_const (H * z / K1)
  have hder2 : HasDerivAt (fun z ↦ B - A * x - H * z / K1) _ z :=
    (((hasDerivAt_id' _).const_mul H).div_const K1).const_sub (B - A * x)
  have hder3 : HasDerivAt (fun x ↦ B - r * H - A * x - H * z / K2) _ x :=
    (((hasDerivAt_id' _).const_mul A).const_sub (B - r * H)).sub_const (H * z / K2)
  have hder4 : HasDerivAt (fun z ↦ B - r * H - A * x - H * z / K2) _ z :=
    (((hasDerivAt_id' _).const_mul H).div_const K2).const_sub (B - r * H - A * x)
  rw [hder1.deriv, hder2.deriv, hder3.deriv, hder4.deriv]
  field_simp

end HeatFluxAcrossASiliconOxide
